import Mathlib

/-!
# Electron swarm in a cold gas: elastic collisions and the Druyvesteyn distribution

Electrons drift through a uniform, cold gas in a steady, uniform electric field. In an elastic collision, an electron of mass m1 hits an atom of mass M1 at rest; u is the cosine of the electron's scattering angle in the centre-of-mass frame.

For the swarm, a is the acceleration of an electron by the field, L the mean free path and d the mean fractional energy loss per collision. L and d do not depend on the speed v, d is small, and scattering is isotropic. To leading order in d, the density of electrons in velocity space is f0 + f1 cos θ, up to a common constant factor, where θ is the angle between the velocity and the electric force. Both f0 and f1 are taken at the speed v.
-/

open Real

namespace ElectronSwarmInAColdGas

/-- The squares of the electron's velocity components after the collision, along and across its original direction and in units of its original speed, add up to (m1² + M1² + 2 m1 M1 u)/(m1 + M1)². -/
theorem squared_speed_ratio_after_elastic_collision (m1 M1 u : ℝ) (hm1 : 0 < m1) (hM1 : 0 < M1) :
    ((m1 + M1 * u) ^ 2 + M1 ^ 2 * (1 - u ^ 2)) / (m1 + M1) ^ 2 = (m1 ^ 2 + M1 ^ 2 + 2 * m1 * M1 * u) / (m1 + M1) ^ 2 := by
  ring

/-- The Druyvesteyn distribution f0 = exp(−3dv⁴/(8a²L²)), with the directed part f1 = −(aL/v) df0/dv, satisfies a f1/3 = d v² f0/(2L). This equates the outward flow of electrons driven by the field through a sphere of radius v in velocity space with the inward flow caused by collisions, each per unit area of the sphere. -/
theorem druyvesteyn_distribution_satisfies_energy_balance (a L d v f0 f1 : ℝ) (ha : 0 < a) (hL : 0 < L) (hd : 0 < d) (hv : 0 < v)
    (ef0 : f0 = exp ((-3) * d * v ^ 4 / (8 * a ^ 2 * L ^ 2)))
    (ef1 : f1 = (-(a * L / v)) * deriv (fun v ↦ exp ((-3) * d * v ^ 4 / (8 * a ^ 2 * L ^ 2))) v) :
    a * f1 / 3 = d * v ^ 2 * f0 / (2 * L) := by
  subst ef1 ef0
  have hder : HasDerivAt (fun v ↦ exp ((-3) * d * v ^ 4 / (8 * a ^ 2 * L ^ 2))) _ v :=
    ((((hasDerivAt_id' _).fun_pow 4).const_mul ((-3) * d)).div_const (8 * a ^ 2 * L ^ 2)).exp
  rw [hder.deriv]
  field_simp
  ring

end ElectronSwarmInAColdGas
